import Mathlib

/-!
# The second Kerker condition for a small sphere

A homogeneous, isotropic sphere of radius R in vacuum scatters a plane wave of wavenumber k and time dependence exp(−iωt). Its relative permittivity is ε and its relative permeability is μ. For small x = kR, with ε ≠ −2 and μ ≠ −2, the electric and magnetic dipole coefficients are, to leading order, a₁ = −(2i/3)x³(ε − 1)/(ε + 2) and b₁ = −(2i/3)x³(μ − 1)/(μ + 2). At dipole order the forward scattering amplitude is proportional to a₁ + b₁. Its x³ terms cancel under the second Kerker condition, ε = (4 − μ)/(2μ + 1). The theorems give the algebra of this cancellation. In them, ee stands for ε and uu for μ, and each of these variables is taken real and positive where it appears.
-/

open Real

namespace TheSecondKerkerConditionForA

/-- For positive ε and μ, the expression (ε − 1)(μ + 2) + (μ − 1)(ε + 2), which is the numerator of (ε − 1)/(ε + 2) + (μ − 1)/(μ + 2) over the common denominator, equals 2εμ + ε + μ − 4. -/
theorem forward_dipole_numerator_expansion (ee uu : ℝ) (hee : 0 < ee) (huu : 0 < uu) :
    (ee - 1) * (uu + 2) + (uu - 1) * (ee + 2) = 2 * ee * uu + ee + uu - 4 := by
  ring

/-- For μ > 0 and ε = (4 − μ)/(2μ + 1) with ε + 2 ≠ 0, the electric dipole factor (ε − 1)/(ε + 2) is the negative of the magnetic dipole factor (μ − 1)/(μ + 2). -/
theorem dipole_factors_opposite_under_second_kerker_condition (uu : ℝ) (huu : 0 < uu) (hne : (4 - uu) / (2 * uu + 1) + 2 ≠ 0) :
    ((4 - uu) / (2 * uu + 1) - 1) / ((4 - uu) / (2 * uu + 1) + 2) = (-(uu - 1)) / (uu + 2) := by
  grind

end TheSecondKerkerConditionForA
